import Mathlib

/-!
# Line-beam annealing of silicon: sensitivity of equivalent time and regrown thickness

A scanned line beam heats a silicon wafer for a fixed dwell time, from the initial temperature Tb to the surface peak Tp = Tb + Dl. An amorphous layer regrows at a speed proportional to exp(−Th/T), where T is the surface temperature and Th is the activation energy divided by Boltzmann's constant. Put aa = Dl/Tp, ee = Tp²/(Th·Dl) and x = Th/T − Th/Tp. The fractional drop below the peak, (Tp − T)/Dl, is then ee·x/(1 + aa·ee·x).

The equivalent time is the time at Tp that gives the same regrown thickness. Its leading-order value for ee ≪ 1, namely 2·ee times the dwell, is taken as a premise. Up to terms independent of Tb and Dl, its logarithm is log(Tp²/Dl), and the logarithm of the thickness is log(Tp²/Dl) − Th/Tp.
-/

open Real

namespace LineBeamAnnealingOfSiliconSensitivity

/-- For positive x, ee and aa, the fractional drop below the peak, ee·x/(1 + aa·ee·x), has the derivative ee/(1 + aa·ee·x)² with respect to the Arrhenius exponent x. -/
theorem deriv_fractional_drop_wrt_arrhenius_exponent (x ee aa : ℝ) (hx : 0 < x) (hee : 0 < ee) (haa : 0 < aa) :
    deriv (fun x ↦ ee * x / (1 + aa * ee * x)) x = ee / (1 + aa * ee * x) ^ 2 := by
  have hder : HasDerivAt (fun x ↦ ee * x / (1 + aa * ee * x)) _ x :=
    ((hasDerivAt_id' _).const_mul ee).fun_div (((hasDerivAt_id' _).const_mul (aa * ee)).const_add 1) (by positivity)
  rw [hder.deriv]
  ring

/-- At fixed initial temperature and dwell, the derivative of the logarithm of the leading-order equivalent time with respect to the logarithm of the temperature rise Dl is (Dl − Tb)/(Tb + Dl). -/
theorem equivalent_time_log_sensitivity_to_rise (Tb Dl : ℝ) (hTb : 0 < Tb) (hDl : 0 < Dl) :
    Dl * deriv (fun Dl ↦ log ((Tb + Dl) ^ 2 / Dl)) Dl = (Dl - Tb) / (Tb + Dl) := by
  have hder : HasDerivAt (fun Dl ↦ log ((Tb + Dl) ^ 2 / Dl)) _ Dl :=
    ((((hasDerivAt_id' _).const_add Tb).fun_pow 2).fun_div (hasDerivAt_id' _) (by positivity)).log (by positivity)
  rw [hder.deriv]
  field_simp
  ring

/-- At fixed initial temperature and dwell, the derivative of the logarithm of the leading-order regrown thickness with respect to the logarithm of the temperature rise Dl is Th·Dl/Tp² + 2·Dl/Tp − 1, that is 1/ee + 2·aa − 1. -/
theorem thickness_log_sensitivity_to_rise (Tb Dl Th : ℝ) (hTb : 0 < Tb) (hDl : 0 < Dl) (hTh : 0 < Th) :
    Dl * deriv (fun Dl ↦ log ((Tb + Dl) ^ 2 / Dl) - Th / (Tb + Dl)) Dl = Th * Dl / (Tb + Dl) ^ 2 + 2 * Dl / (Tb + Dl) - 1 := by
  have hder : HasDerivAt (fun Dl ↦ log ((Tb + Dl) ^ 2 / Dl) - Th / (Tb + Dl)) _ Dl :=
    (((((hasDerivAt_id' _).const_add Tb).fun_pow 2).fun_div (hasDerivAt_id' _) (by positivity)).log (by positivity)).fun_sub ((hasDerivAt_const _ Th).fun_div ((hasDerivAt_id' _).const_add Tb) (by positivity))
  rw [hder.deriv]
  field_simp
  ring

/-- At fixed temperature rise and dwell, the derivative of the logarithm of the leading-order regrown thickness with respect to the initial temperature Tb is 2/Tp + Th/Tp². -/
theorem deriv_log_thickness_wrt_initial_temperature (Tb Dl Th : ℝ) (hTb : 0 < Tb) (hDl : 0 < Dl) (hTh : 0 < Th) :
    deriv (fun Tb ↦ log ((Tb + Dl) ^ 2 / Dl) - Th / (Tb + Dl)) Tb = 2 / (Tb + Dl) + Th / (Tb + Dl) ^ 2 := by
  have hder : HasDerivAt (fun Tb ↦ log ((Tb + Dl) ^ 2 / Dl) - Th / (Tb + Dl)) _ Tb :=
    (((((hasDerivAt_id' _).add_const Dl).fun_pow 2).div_const Dl).log (by positivity)).fun_sub ((hasDerivAt_const _ Th).fun_div ((hasDerivAt_id' _).add_const Dl) (by positivity))
  rw [hder.deriv]
  field_simp
  ring

end LineBeamAnnealingOfSiliconSensitivity
